import Mathlib

/-!
# Mott–Hubbard gap of a d¹ titanate to second order in metal–ligand hybridisation

The gap of a d¹ titanate is E(N+1) + E(N−1) − 2E(N), with E(N) the N-electron ground-state energy. In the Mott–Hubbard regime the added electron and hole turn two d¹ ions into d² and d⁰. The symbol e is the d-level energy εd and u is the on-site repulsion U, so n d electrons have energy n·e + u·n(n−1)/2. The symbol d is the charge-transfer energy Δ = E(d²L) − E(d¹), where L is a ligand hole. The model assumes 0 < u < d and keeps six t2g spin-orbitals, each coupled to a ligand orbital with amplitude V. Each of the 6 − n empty spin-orbitals is a channel that shifts the energy of dⁿ by −V²/(d + (n−1)u) in second order. At fixed d bandwidth the gap then changes by −V² times the bracket 6/(d − u) + 4/(d + u) − 10/d.
-/

open Real

namespace MottHubbardGapOfAD

/-- Without hybridisation or band broadening, the energy of d² plus that of d⁰ minus twice that of d¹ equals the on-site repulsion u. -/
theorem unhybridised_electron_hole_cost_eq_repulsion (u e : ℝ) (hu : 0 < u) (he : 0 < e) :
    2 * e + u + 0 - 2 * e = u := by
  ring

/-- The bracket of the second-order gap correction, with six channels for d⁰, four for d² and twice five for d¹, equals 2u(d + 5u)/[d(d² − u²)]. -/
theorem second_order_gap_bracket_closed_form (u d : ℝ) (hu : 0 < u) (hd : 0 < d) (hne : d - u ≠ 0) (hne1 : d * (d ^ 2 - u ^ 2) ≠ 0) :
    6 / (d - u) + 4 / (d + u) - 10 / d = 2 * u * (d + 5 * u) / (d * (d ^ 2 - u ^ 2)) := by
  grind

/-- Five channels in each of d⁰, d¹ and d², with transfer energies d − u, d and d + u, contribute 10u²/[d(d² − u²)] to the bracket. -/
theorem five_common_channels_contribution (u d : ℝ) (hu : 0 < u) (hd : 0 < d) (hne : d - u ≠ 0) (hne1 : d * (d ^ 2 - u ^ 2) ≠ 0) :
    5 * (1 / (d - u) + 1 / (d + u) - 2 / d) = 10 * u ^ 2 / (d * (d ^ 2 - u ^ 2)) := by
  grind

/-- The sixth channel of d⁰ and the missing fifth channel of d² together contribute 2u/(d² − u²) to the bracket. -/
theorem extra_and_missing_channel_contribution (u d : ℝ) (hu : 0 < u) (hd : 0 < d) (hne : d - u ≠ 0) (hne1 : d ^ 2 - u ^ 2 ≠ 0) :
    1 / (d - u) - 1 / (d + u) = 2 * u / (d ^ 2 - u ^ 2) := by
  field_simp
  ring

end MottHubbardGapOfAD
